import Mathlib

/-!
# Electric energy of a conducting drop on a coated oxide film

A conducting liquid drop sits on a coat above an oxide film, with a grounded flat electrode underneath. Both layers are linear insulators without leakage, and the edge energy is neglected. The symbols k1 and q differ in meaning between the two theorems.

In the first, a wire holds the drop at voltage v > 0, and a uniform sheet charge q > 0 per area is trapped at the coat/oxide interface, under the drop and beside it. The capacitances per area are k1 for the oxide and k2 for the coat. The interface potential under the drop is ph, given by Gauss's law as (q + k2·v)/(k1 + k2).

In the second, there is no trapped charge and the wire is removed. Here q is the fixed total charge on the drop, k1 the capacitance per area of the whole stack, and y the wetted area.
-/

open Real

namespace ElectricEnergyOfAConductingDrop

/-- The electric energy per area under the drop, including the battery, minus the energy per area q²/(2·k1) beside the drop equals −C·(v − q/k1)²/2. Here C = k1·k2/(k1 + k2) is the capacitance per area of the two layers in series. -/
theorem energy_under_drop_minus_beside_with_trapped_charge (k1 k2 v q ph : ℝ) (hk1 : 0 < k1) (hk2 : 0 < k2) (hv : 0 < v) (hq : 0 < q)
    (eph : ph = (q + k2 * v) / (k1 + k2)) :
    k1 * ph ^ 2 / 2 + k2 * (v - ph) ^ 2 / 2 - v * k2 * (v - ph) - q ^ 2 / (2 * k1) = (-(k1 * k2 / (k1 + k2))) * (v - q / k1) ^ 2 / 2 := by
  subst eph
  field_simp
  ring

/-- At fixed charge, the derivative of the electric energy q²/(2·k1·y) with respect to the wetted area y is −k1·U²/2, where U = q/(k1·y) is the drop's voltage at that area. -/
theorem deriv_energy_wetted_area_at_fixed_charge (k1 q y : ℝ) (hk1 : 0 < k1) (hq : 0 < q) (hy : 0 < y) :
    deriv (fun y ↦ q ^ 2 / (2 * k1 * y)) y = (-k1) * (q / (k1 * y)) ^ 2 / 2 := by
  have hder : HasDerivAt (fun y ↦ q ^ 2 / (2 * k1 * y)) _ y :=
    (hasDerivAt_const _ (q ^ 2)).fun_div ((hasDerivAt_id' _).const_mul (2 * k1)) (by positivity)
  rw [hder.deriv]
  ring

end ElectricEnergyOfAConductingDrop
